import Mathlib

/-!
# Silicon yield and carbon charge of a carbothermic furnace

A steadily running furnace turns SiO₂ and carbon into liquid silicon, SiO gas and CO gas: SiO₂ + n C → (n − 1) Si + (2 − n) SiO + n CO, with n mol of carbon per mol of SiO₂ and 1 < n < 2. The silicon yield, the fraction of the charged silicon that leaves as liquid, is n − 1.

In the route through SiC, all the carbon first reacts in a shaft with SiO rising from the hearth. The shaft captures the fraction f = n/(4 − n) of the SiO leaving the hearth.

In an unevenly mixed charge, the local carbon ratios u are spread evenly from m − d to m + d, where 1 ≤ m − d ≤ 2 ≤ m + d ≤ 3. Each parcel reacts by itself and yields u − 1 up to u = 2 and 3 − u beyond. The mean yield is then m − 1 − (m + d − 2)²/(2d).
-/

open Real

namespace SiliconYieldAndCarbonChargeOf

/-- The carbon consumed per mol of liquid silicon, n/(n − 1), has the derivative −1/(n − 1)² with respect to the carbon charge n. -/
theorem deriv_carbon_per_silicon (n : ℝ) (hn : 0 < n) (hne : n - 1 ≠ 0) (hne1 : (n - 1) ^ 2 ≠ 0) :
    deriv (fun n ↦ n / (n - 1)) n = (-1) / (n - 1) ^ 2 := by
  have hder : HasDerivAt (fun n ↦ n / (n - 1)) _ n :=
    (hasDerivAt_id' _).fun_div ((hasDerivAt_id' _).sub_const 1) hne
  rw [hder.deriv]
  ring

/-- At the carbon charge n = 4f/(1 + f), the expression n/(4 − n) for the captured fraction of SiO equals f. -/
theorem captured_fraction_at_carbon_charge (f : ℝ) (hf : 0 < f) (hne : 4 - 4 * f / (1 + f) ≠ 0) :
    4 * f / (1 + f) / (4 - 4 * f / (1 + f)) = f := by
  field_simp
  ring

/-- At the carbon charge n = 4f/(1 + f), the silicon yield n − 1 equals (3f − 1)/(1 + f). -/
theorem yield_from_captured_fraction (f : ℝ) (hf : 0 < f) :
    4 * f / (1 + f) - 1 = (3 * f - 1) / (1 + f) := by
  field_simp
  ring

/-- The derivative of the mean yield with respect to the mean carbon ratio m, at fixed half-width d, is (2 − m)/d. -/
theorem deriv_mean_yield_wrt_mean_ratio (m d : ℝ) (hm : 0 < m) (hd : 0 < d) :
    deriv (fun m ↦ m - 1 - (m + d - 2) ^ 2 / (2 * d)) m = (2 - m) / d := by
  have hder : HasDerivAt (fun m ↦ m - 1 - (m + d - 2) ^ 2 / (2 * d)) _ m :=
    ((hasDerivAt_id' _).sub_const 1).fun_sub (((((hasDerivAt_id' _).add_const d).sub_const 2).fun_pow 2).div_const (2 * d))
  rw [hder.deriv]
  field_simp
  ring

/-- At the mean carbon ratio m = 2, the mean yield equals 1 − d/2. -/
theorem mean_yield_at_mean_ratio_two (d : ℝ) (hd : 0 < d) :
    2 - 1 - (2 + d - 2) ^ 2 / (2 * d) = 1 - d / 2 := by
  field_simp
  ring

end SiliconYieldAndCarbonChargeOf
